import Mathlib

/-!
# Removing the asymmetry bias from multi-colour readings of a mark's position

A polished mark is measured in two or three colours. Colour i reads x + a·pᵢ plus noise, where x is the true position and a the asymmetry (the height difference between the mark's edges), both fixed and unknown. The sensitivities p1, p2, p3 are known, signed and dimensionless. The noises are independent, with zero mean and common standard deviation σ, so a weighted sum of readings has variance σ² times the sum of squared weights.

For two colours, y1, y2 are the readings and u is the first reading's weight.

For three colours, m3 is the sensitivities' mean, q3 their mean square and v3 = q3 − m3² their variance. The correction weights wa, wb, wc of colours 1, 2, 3 are 1/3 − m3·(pᵢ − m3)/(3·v3), and u is a free parameter scaling a shift of these weights.
-/

open Real

namespace RemovingTheAsymmetryBiasFromMulti

/-- For two different sensitivities, the estimate (p1·y2 − p2·y1)/(p1 − p2), evaluated at the expected readings x + a·p1 and x + a·p2, equals the true position x for any asymmetry a. -/
theorem two_colour_estimate_recovers_position (p1 p2 x a : ℝ) (hne : p1 - p2 ≠ 0) :
    (p1 * (x + a * p2) - p2 * (x + a * p1)) / (p1 - p2) = x := by
  field_simp
  ring

/-- For two different sensitivities, the two-colour estimate equals the plain mean of the readings minus g times their difference y1 − y2, where g = (p1 + p2)/(2(p1 − p2)). -/
theorem two_colour_estimate_eq_mean_minus_scaled_difference (p1 p2 y1 y2 : ℝ) (hne : p1 - p2 ≠ 0) (hne1 : 2 * (p1 - p2) ≠ 0) :
    (p1 * y2 - p2 * y1) / (p1 - p2) = (y1 + y2) / 2 - (p1 + p2) / (2 * (p1 - p2)) * (y1 - y2) := by
  field_simp
  ring

/-- For two weights u and 1 − u, the sum of their squares is half of the quantity one plus their squared difference. -/
theorem sum_sq_of_two_weights_adding_to_one (u : ℝ) :
    u ^ 2 + (1 - u) ^ 2 = (1 + (u - (1 - u)) ^ 2) / 2 := by
  ring

/-- For v3 ≠ 0, the three correction weights add to one. -/
theorem three_colour_weights_sum_to_one (p1 p2 p3 m3 q3 v3 wa wb wc : ℝ) (hne : 3 * v3 ≠ 0) (em3 : m3 = (p1 + p2 + p3) / 3)
    (eq3 : q3 = (p1 ^ 2 + p2 ^ 2 + p3 ^ 2) / 3) (ev3 : v3 = q3 - m3 ^ 2)
    (ewa : wa = 1 / 3 - m3 * (p1 - m3) / (3 * v3))
    (ewb : wb = 1 / 3 - m3 * (p2 - m3) / (3 * v3))
    (ewc : wc = 1 / 3 - m3 * (p3 - m3) / (3 * v3)) :
    wa + wb + wc = 1 := by
  subst ewc ewb ewa ev3 eq3 em3
  ring

/-- For v3 ≠ 0, the weighted sum of sensitivities wa·p1 + wb·p2 + wc·p3, which multiplies the asymmetry in the estimate, vanishes. This is written as that sum plus one being equal to one. -/
theorem three_colour_weights_cancel_asymmetry (p1 p2 p3 m3 q3 v3 wa wb wc : ℝ) (hne : 3 * v3 ≠ 0) (em3 : m3 = (p1 + p2 + p3) / 3)
    (eq3 : q3 = (p1 ^ 2 + p2 ^ 2 + p3 ^ 2) / 3) (ev3 : v3 = q3 - m3 ^ 2)
    (ewa : wa = 1 / 3 - m3 * (p1 - m3) / (3 * v3))
    (ewb : wb = 1 / 3 - m3 * (p2 - m3) / (3 * v3))
    (ewc : wc = 1 / 3 - m3 * (p3 - m3) / (3 * v3)) :
    wa * p1 + wb * p2 + wc * p3 + 1 = 1 := by
  subst ewc ewb ewa ev3 eq3 em3
  grind

/-- For v3 ≠ 0, the squares of the three correction weights add to (1 + m3²/v3)/3. -/
theorem three_colour_sum_sq_weights_from_mean_and_variance (p1 p2 p3 m3 q3 v3 wa wb wc : ℝ) (hne : 3 * v3 ≠ 0) (hne1 : v3 ≠ 0)
    (em3 : m3 = (p1 + p2 + p3) / 3) (eq3 : q3 = (p1 ^ 2 + p2 ^ 2 + p3 ^ 2) / 3)
    (ev3 : v3 = q3 - m3 ^ 2) (ewa : wa = 1 / 3 - m3 * (p1 - m3) / (3 * v3))
    (ewb : wb = 1 / 3 - m3 * (p2 - m3) / (3 * v3))
    (ewc : wc = 1 / 3 - m3 * (p3 - m3) / (3 * v3)) :
    wa ^ 2 + wb ^ 2 + wc ^ 2 = (1 + m3 ^ 2 / v3) / 3 := by
  subst ewc ewb ewa ev3 eq3 em3
  grind

/-- For v3 ≠ 0, the squares of the three correction weights add to q3/(3·v3). -/
theorem three_colour_sum_sq_weights_from_mean_square_and_variance (p1 p2 p3 q3 m3 v3 wa wb wc : ℝ) (hne : 3 * v3 ≠ 0)
    (eq3 : q3 = (p1 ^ 2 + p2 ^ 2 + p3 ^ 2) / 3) (em3 : m3 = (p1 + p2 + p3) / 3)
    (ev3 : v3 = q3 - m3 ^ 2) (ewa : wa = 1 / 3 - m3 * (p1 - m3) / (3 * v3))
    (ewb : wb = 1 / 3 - m3 * (p2 - m3) / (3 * v3))
    (ewc : wc = 1 / 3 - m3 * (p3 - m3) / (3 * v3)) :
    wa ^ 2 + wb ^ 2 + wc ^ 2 = q3 / (3 * v3) := by
  subst ewc ewb ewa ev3 em3 eq3
  grind

/-- For v3 ≠ 0, shifting the three correction weights by u·(p2 − p3), u·(p3 − p1) and u·(p1 − p2) makes their sum of squares equal to q3/(3·v3) plus the sum of the squared shifts. -/
theorem shifted_weights_add_square_term (p1 p2 p3 u q3 m3 v3 wa wb wc : ℝ) (hne : 3 * v3 ≠ 0)
    (eq3 : q3 = (p1 ^ 2 + p2 ^ 2 + p3 ^ 2) / 3) (em3 : m3 = (p1 + p2 + p3) / 3)
    (ev3 : v3 = q3 - m3 ^ 2) (ewa : wa = 1 / 3 - m3 * (p1 - m3) / (3 * v3))
    (ewb : wb = 1 / 3 - m3 * (p2 - m3) / (3 * v3))
    (ewc : wc = 1 / 3 - m3 * (p3 - m3) / (3 * v3)) :
    (wa + u * (p2 - p3)) ^ 2 + (wb + u * (p3 - p1)) ^ 2 + (wc + u * (p1 - p2)) ^ 2 = q3 / (3 * v3) + u ^ 2 * ((p2 - p3) ^ 2 + (p3 - p1) ^ 2 + (p1 - p2) ^ 2) := by
  subst ewc ewb ewa ev3 em3 eq3
  grind

/-- For v3 ≠ 0, weighting each of the three expected readings x + a·pᵢ by (pᵢ − m3)/(3·v3) and summing gives the asymmetry a, for any position x. -/
theorem three_colour_estimate_recovers_asymmetry (p1 p2 p3 x a m3 q3 v3 : ℝ) (hne : 3 * v3 ≠ 0) (em3 : m3 = (p1 + p2 + p3) / 3)
    (eq3 : q3 = (p1 ^ 2 + p2 ^ 2 + p3 ^ 2) / 3) (ev3 : v3 = q3 - m3 ^ 2) :
    ((p1 - m3) * (x + a * p1) + (p2 - m3) * (x + a * p2) + (p3 - m3) * (x + a * p3)) / (3 * v3) = a := by
  subst ev3 eq3 em3
  grind

/-- The mean square of two sensitivities minus the square of their mean is a quarter of their squared difference. -/
theorem variance_of_two_sensitivities (p1 p2 : ℝ) :
    (p1 ^ 2 + p2 ^ 2) / 2 - ((p1 + p2) / 2) ^ 2 = (p1 - p2) ^ 2 / 4 := by
  ring

/-- For two different sensitivities and g = (p1 + p2)/(2(p1 − p2)), the expression 1/2 + 2g², which is the variance of the two-colour estimate in units of σ², equals (p1² + p2²)/(p1 − p2)². -/
theorem two_colour_variance_factor (p1 p2 : ℝ) (hne : 2 * (p1 - p2) ≠ 0) (hne1 : (p1 - p2) ^ 2 ≠ 0) :
    1 / 2 + 2 * ((p1 + p2) / (2 * (p1 - p2))) ^ 2 = (p1 ^ 2 + p2 ^ 2) / (p1 - p2) ^ 2 := by
  grind

/-- For two different sensitivities, the two-colour variance factor (p1² + p2²)/(p1 − p2)² minus the factor 1 of a single raw reading equals 2·p1·p2/(p1 − p2)². -/
theorem two_colour_variance_factor_minus_single_reading (p1 p2 : ℝ) (hne : (p1 - p2) ^ 2 ≠ 0) :
    (p1 ^ 2 + p2 ^ 2) / (p1 - p2) ^ 2 - 1 = 2 * p1 * p2 / (p1 - p2) ^ 2 := by
  grind

end RemovingTheAsymmetryBiasFromMulti
